import Mathlib

/-!
# Metal cross-section of a plated via

Straight plated vias form a square array of pitch p through a board. Each has outer diameter D and a metal wall of thickness t, so its metal cross-section is π t (D − t). The metal has conductivity kₘ, and core and board both have conductivity k₀. For steady, source-free conduction with constant isotropic conductivities and a uniform temperature on each face, the through-plane conductivity is the area average k₀ + (kₘ − k₀) π t (D − t)/p².

The theorems are algebraic identities for the metal area π t (D − t), not divided by p². The symbol d is the outer diameter and w is the wall thickness. The symbol s is the core radius where it appears with d (wall thickness d/2 − s), and the core diameter where it appears with w (outer diameter 2w + s).
-/

open Real

namespace MetalCrossSectionOfAPlated

/-- A via of outer diameter d and core radius s, hence wall thickness d/2 − s, has a metal area equal to the filled-via area π d²/4 times 1 − 4s²/d². -/
theorem metal_area_in_terms_of_core_radius (d s : ℝ) (hd : 0 < d) (hs : 0 < s) :
    π * (d / 2 - s) * (d - (d / 2 - s)) = π * d ^ 2 / 4 * (1 - 4 * s ^ 2 / d ^ 2) := by
  field_simp
  ring

/-- A via of wall thickness w and core diameter s, hence outer diameter 2w + s, has metal area π w² (1 + s/w). -/
theorem metal_area_in_terms_of_wall_and_core_diameter (w s : ℝ) (hw : 0 < w) (hs : 0 < s) :
    π * w * (2 * w + s - w) = π * w ^ 2 * (1 + s / w) := by
  field_simp
  ring

/-- A via of outer diameter d and wall thickness d/4 has metal area 3π d²/16, which is three quarters of the filled-via area π d²/4. -/
theorem metal_area_at_quarter_diameter_wall (d : ℝ) (hd : 0 < d) :
    π * (d / 4) * (d - d / 4) = 3 * π * d ^ 2 / 16 := by
  ring

end MetalCrossSectionOfAPlated
